import Mathlib

/-!
# Phase matching of harmonics in a partly ionised gas

A driver of vacuum wavelength ls generates its harmonic of order qs in a uniform, dilute gas, of which a fraction x is singly ionised. The index contributions of neutrals and free, collisionless electrons add.

For the un-ionised gas, ds is the index at the driver minus that at the harmonic. If every molecule were ionised, the electrons would lower the driver index by es and the harmonic index by es/qs². The ionised fraction for equal indices is xqs with the electron term at the harmonic, and xcs without it.

Per unit number density of molecules before ionisation, ds and es are av and bv; xab is xcs written with these. Geometry lowers the driver wave number by gv and leaves the harmonic's unchanged; Ng is the molecular density before ionisation that then gives phase matching. The mismatch is qs times the driver wave number minus the harmonic wave number.
-/

open Real

namespace PhaseMatchingOfHarmonicsInA

/-- At the ionised fraction xqs, the index difference due to the neutrals equals the opposing one due to the electrons, with the electron term at the harmonic included. -/
theorem neutral_and_electron_dispersion_balance_at_xqs (ds es qs xqs : ℝ) (hds : 0 < ds) (hes : 0 < es) (hqs : 0 < qs)
    (hne : ds + es * (1 - 1 / qs ^ 2) ≠ 0) (exqs : xqs = ds / (ds + es * (1 - 1 / qs ^ 2))) :
    (1 - xqs) * ds = xqs * es * (1 - 1 / qs ^ 2) := by
  subst exqs
  grind

/-- The relative difference xqs/xcs − 1 between the matching fractions with and without the electron term at the harmonic equals es/qs² divided by ds + es(1 − 1/qs²). -/
theorem relative_shift_of_matching_fraction_from_harmonic_electron_term (ds es qs xcs xqs : ℝ) (hds : 0 < ds) (hes : 0 < es) (hqs : 0 < qs)
    (hne : ds + es * (1 - 1 / qs ^ 2) ≠ 0) (excs : xcs = 1 / (1 + es / ds))
    (exqs : xqs = ds / (ds + es * (1 - 1 / qs ^ 2))) :
    xqs / xcs - 1 = es / qs ^ 2 / (ds + es * (1 - 1 / qs ^ 2)) := by
  subst exqs excs
  grind

/-- Without the geometric term and the electron term at the harmonic, the mismatch at ionised fraction x is that of the un-ionised gas, 2π·qs·ds/ls, times 1 − x/xcs. -/
theorem mismatch_eq_unionised_mismatch_mul_one_sub_fraction_ratio (ls x ds es qs xcs : ℝ) (hls : 0 < ls) (hx : 0 < x) (hds : 0 < ds) (hes : 0 < es)
    (hqs : 0 < qs) (excs : xcs = 1 / (1 + es / ds)) :
    2 * π * qs / ls * ((1 - x) * ds - x * es) = 2 * π * qs * ds / ls * (1 - x / xcs) := by
  subst excs
  field_simp
  ring

end PhaseMatchingOfHarmonicsInA
